import Mathlib

/-!
# Mixing energy and Bethe weight ratio of a binary alloy in the quasi-chemical approximation

Species A and B occupy a rigid lattice of N sites, each with z neighbours. The energy is a sum over nearest-neighbour bonds with constant energies eAA, eAB, eBB. Here n = Nz, so there are n/2 bonds, and x is the fraction of B. The probability of the ordered pair AB on a bond is y, as is that of BA; AA and BB then have probabilities 1 − x − y and x − y. Put w = eAB − (eAA + eBB)/2. The symbol et is η = exp(w/kT), with Boltzmann constant k and temperature T.

In the Bethe approximation an unlike bond from a central site has weight 1/η, and each neighbour independently has weight r for B relative to A. A neighbour's summed weight around a B centre, divided by that around an A centre, is (ηr + 1)/(η + r). Equal fractions correspond to r = 1.
-/

open Real

namespace MixingEnergyAndBetheWeightRatio

/-- For positive x, n, y and bond energies, the total bond energy minus the energy (n/2)[(1 − x)eAA + x·eBB] of the unmixed components equals the number n·y of unlike bonds times w = eAB − (eAA + eBB)/2. -/
theorem mixing_energy_eq_unlike_bonds_mul_w (x n y eAA eAB eBB : ℝ) (hx : 0 < x) (hn : 0 < n) (hy : 0 < y) (heAA : 0 < eAA)
    (heAB : 0 < eAB) (heBB : 0 < eBB) :
    n / 2 * ((1 - x - y) * eAA + (x - y) * eBB + 2 * y * eAB - (1 - x) * eAA - x * eBB) = n * y * (eAB - (eAA + eBB) / 2) := by
  ring

/-- For η > 0, the derivative with respect to r of the logarithm of the weight ratio (ηr + 1)/(η + r), taken at r = 1, equals (η − 1)/(η + 1). -/
theorem deriv_log_bethe_weight_ratio_at_one (et : ℝ) (het : 0 < et) :
    deriv (fun r ↦ log ((et * r + 1) / (et + r))) 1 = (et - 1) / (et + 1) := by
  have hder : HasDerivAt (fun r ↦ log ((et * r + 1) / (et + r))) _ 1 :=
    ((((hasDerivAt_id' _).const_mul et).add_const 1).fun_div ((hasDerivAt_id' _).const_add et) (by positivity)).log (by positivity)
  rw [hder.deriv]
  field_simp

end MixingEnergyAndBetheWeightRatio
